import Mathlib

/-!
# Coverage and gas density in a channel dosed with TiCl₄

From time t = 0, TiCl₄ in a carrier gas enters a channel with bare walls at constant density c₀. The gas moves as a plug at constant velocity u, without axial diffusion. TiCl₄ of density c reacts irreversibly with free wall sites, so the coverage th (the fraction of sites used) grows at the rate k·c·(1 − th), where k is the rate coefficient.

At distance x from the inlet, q = k·c₀·(t − x/u) is the dimensionless time since the gas arrived, and z = k·s·N·x/u is the dimensionless distance. Here s is the reactive wall area per gas volume and N the number of TiCl₄ molecules taken up per wall area at saturation. The relative gas density is cc = c/c₀ = exp q / den and the coverage is th = (exp q − 1) / den, with den = exp q + exp z − 1.
-/

open Real

namespace CoverageAndGasDensityInA

/-- At fixed q, the relative TiCl₄ density changes with the dimensionless distance z at the rate −cc·(1 − th), the negative product of the relative density and the fraction of free sites. -/
theorem deriv_gas_density_wrt_distance (q z den cc th : ℝ) (hq : 0 < q) (hz : 0 < z) (hne : den ≠ 0)
    (hne1 : exp q + exp z - 1 ≠ 0) (eden : den = exp q + exp z - 1) (ecc : cc = exp q / den)
    (eth : th = (exp q - 1) / den) :
    deriv (fun z ↦ exp q / (exp q + exp z - 1)) z = (-cc) * (1 - th) := by
  subst eth ecc eden
  have hder : HasDerivAt (fun z ↦ exp q / (exp q + exp z - 1)) _ z :=
    (hasDerivAt_const _ (exp q)).fun_div (((hasDerivAt_id' _).exp.const_add (exp q)).sub_const 1) hne1
  rw [hder.deriv]
  field_simp
  ring

/-- At fixed z, the coverage grows with the dimensionless time q at the rate cc·(1 − th), the product of the relative TiCl₄ density and the fraction of free sites. -/
theorem deriv_coverage_wrt_time (q z den cc th : ℝ) (hq : 0 < q) (hz : 0 < z) (hne : den ≠ 0)
    (hne1 : exp q + exp z - 1 ≠ 0) (eden : den = exp q + exp z - 1) (ecc : cc = exp q / den)
    (eth : th = (exp q - 1) / den) :
    deriv (fun q ↦ (exp q - 1) / (exp q + exp z - 1)) q = cc * (1 - th) := by
  subst eth ecc eden
  have hder : HasDerivAt (fun q ↦ (exp q - 1) / (exp q + exp z - 1)) _ q :=
    ((hasDerivAt_id' _).exp.sub_const 1).fun_div (((hasDerivAt_id' _).exp.add_const (exp z)).sub_const 1) hne1
  rw [hder.deriv]
  field_simp

/-- The derivative of the logarithm of exp q + exp z − 1 with respect to z, at fixed q, is the fraction of free sites, 1 − th. -/
theorem deriv_log_den_wrt_distance_eq_free_sites (q z den th : ℝ) (hq : 0 < q) (hz : 0 < z) (hne : den ≠ 0)
    (eden : den = exp q + exp z - 1) (eth : th = (exp q - 1) / den) :
    deriv (fun z ↦ log (exp q + exp z - 1)) z = 1 - th := by
  subst eth eden
  have hder : HasDerivAt (fun z ↦ log (exp q + exp z - 1)) _ z :=
    (((hasDerivAt_id' _).exp.const_add (exp q)).sub_const 1).log (by positivity)
  rw [hder.deriv]
  field_simp
  ring

/-- At the inlet, z = 0, the formula for the relative TiCl₄ density gives 1. -/
theorem relative_gas_density_at_inlet_eq_one (q : ℝ) (hq : 0 < q) (hne : exp q + exp 0 - 1 ≠ 0) :
    exp q / (exp q + exp 0 - 1) = 1 := by
  norm_num

/-- At the moment the gas arrives, q = 0, the formula for the coverage gives zero. -/
theorem coverage_at_gas_arrival_eq_zero (z : ℝ) (hz : 0 < z) (hne : exp 0 + exp z - 1 ≠ 0) :
    (exp 0 - 1) / (exp 0 + exp z - 1) = 0 := by
  norm_num

end CoverageAndGasDensityInA
